import Mathlib

/-!
# Temperature response of the width of a trimmed resist line

Oxygen atoms etch a resist line from both sides for a fixed time t, starting from the initial width w. The side faces stay vertical and plane. Each recedes at the rate p·n·exp(−a/(k·x)), which is constant during the run. Here x is the absolute wafer temperature, k the Boltzmann constant, a the Arrhenius activation energy of side etching, n the density of oxygen atoms at the resist, and p the rate prefactor. Both n and p are independent of temperature. The undercut, the resist thickness removed from each side, is p·n·exp(−a/(k·x))·t, and the final width is w minus twice the undercut.
-/

open Real

namespace TemperatureResponseOfTheWidthOf

/-- At fixed etching time, the derivative of the final line width with respect to wafer temperature is −2 times the undercut per side times a/(k·x²). -/
theorem deriv_final_width_at_fixed_time (w p n t x k a : ℝ) (hw : 0 < w) (hp : 0 < p) (hn : 0 < n) (ht : 0 < t) (hx : 0 < x)
    (hk : 0 < k) (ha : 0 < a) :
    deriv (fun x ↦ w - 2 * p * n * exp ((-a) / (k * x)) * t) x = (-2) * (p * n * exp ((-a) / (k * x)) * t) * a / (k * x ^ 2) := by
  have hder : HasDerivAt (fun x ↦ w - 2 * p * n * exp ((-a) / (k * x)) * t) _ x :=
    ((((hasDerivAt_const _ (-a)).fun_div ((hasDerivAt_id' _).const_mul k) (by positivity)).exp.const_mul (2 * p * n)).mul_const t).const_sub w
  rw [hder.deriv]
  field_simp
  ring

/-- The magnitude of the temperature slope of the width at fixed time is proportional to exp(−a/(k·x))/x². The logarithm of this factor has the temperature derivative (a − 2·k·x)/(k·x²). -/
theorem log_deriv_width_sensitivity_at_fixed_time (x k a : ℝ) (hx : 0 < x) (hk : 0 < k) (ha : 0 < a) :
    deriv (fun x ↦ log (exp ((-a) / (k * x)) / x ^ 2)) x = (a - 2 * k * x) / (k * x ^ 2) := by
  have hder : HasDerivAt (fun x ↦ log (exp ((-a) / (k * x)) / x ^ 2)) _ x :=
    (((hasDerivAt_const _ (-a)).fun_div ((hasDerivAt_id' _).const_mul k) (by positivity)).exp.fun_div ((hasDerivAt_id' _).fun_pow 2) (by positivity)).log (by positivity)
  rw [hder.deriv]
  field_simp
  ring

end TemperatureResponseOfTheWidthOf
